import Mathlib

/-!
# Flat-band voltage of a two-layer gate stack: dipole shift and thickness slope

A planar gate stack has an interlayer (thickness ti, permittivity epi, uniform charge density ri) on the semiconductor and a high-k layer (th, eph, rh) between interlayer and gate. Both dielectrics are linear, and the semiconductor is field-free at flat band. A sheet charge then contributes to the flat-band voltage minus its charge per area times the sum of thickness over permittivity between it and the gate.

Q1 and Q2 are the signed sheet charges per area at the semiconductor/interlayer and interlayer/high-k interfaces. phis is the gate-minus-semiconductor work function difference in volts plus all interface dipole steps. eox is the reference permittivity of the equivalent oxide thickness, eox·(ti/epi + th/eph).

For a dipole layer in the high-k layer, sheet −sg lies a distance pos from the interlayer, and sheet +sg lies d closer to the gate.
-/

open Real

namespace FlatBandVoltageOfATwo

/-- The flat-band voltage contributions of the sheets −sg and +sg in the high-k layer add up to sg·d/eph, whatever the position pos of the pair. -/
theorem dipole_layer_flat_band_shift (th eph d sg pos : ℝ) (hth : 0 < th) (heph : 0 < eph) (hd : 0 < d) (hsg : 0 < sg)
    (hpos : 0 < pos) :
    sg * (th - pos) / eph - sg * (th - pos - d) / eph = sg * d / eph := by
  ring

/-- The derivative of the flat-band voltage with respect to the high-k thickness th, with all other parameters fixed, is −(Q1 + Q2 + ri·ti)/eph − rh·th/eph. -/
theorem deriv_flat_band_voltage_high_k_thickness (ti th epi eph eox Q1 Q2 ri rh phis : ℝ) (hti : 0 < ti) (hth : 0 < th) (hepi : 0 < epi)
    (heph : 0 < eph) (heox : 0 < eox) :
    deriv (fun th ↦ phis - Q1 * (eox * (ti / epi + th / eph)) / eox - Q2 * th / eph - rh * th ^ 2 / (2 * eph) - ri * (ti ^ 2 / (2 * epi) + ti * th / eph)) th = (-(Q1 + Q2 + ri * ti)) / eph - rh * th / eph := by
  have hder : HasDerivAt (fun th ↦ phis - Q1 * (eox * (ti / epi + th / eph)) / eox - Q2 * th / eph - rh * th ^ 2 / (2 * eph) - ri * (ti ^ 2 / (2 * epi) + ti * th / eph)) _ th :=
    (((((((((hasDerivAt_id' _).div_const eph).const_add (ti / epi)).const_mul eox).const_mul Q1).div_const eox).const_sub phis).fun_sub (((hasDerivAt_id' _).const_mul Q2).div_const eph)).fun_sub ((((hasDerivAt_id' _).fun_pow 2).const_mul rh).div_const (2 * eph))).fun_sub (((((hasDerivAt_id' _).const_mul ti).div_const eph).const_add (ti ^ 2 / (2 * epi))).const_mul ri)
  rw [hder.deriv]
  field_simp
  ring

end FlatBandVoltageOfATwo
